import Mathlib

/-!
# Oxidising silicon beside a metal in steam and hydrogen: steam fraction and temperature derivatives

Silicon and a metal, both pure solids, lie in an ideal mixture of steam and hydrogen with pressure ratio rr = p(H₂O)/p(H₂). Each element oxidises above the threshold ratio exp((g − g(H₂O))/(Rg·Ts)). Here g and g(H₂O) are the standard formation free energies of its oxide and of water per mole of O atoms, Ts is the absolute temperature and Rg is the gas constant. Silicon oxidises while the metal stays reduced when rr lies above silicon's threshold and below the metal's.

The steam fraction is rr/(1 + rr). A formation free energy is written g = h − Ts·s. The theorems take the formation enthalpy as h = h0 + cp·Ts and the formation entropy as s = s0 + cp·log Ts, where h0 and s0 are constant offsets, cp is a constant heat-capacity change of formation, and log is the natural logarithm.
-/

open Real

namespace OxidisingSiliconBesideAMetalIn

/-- For a positive steam-to-hydrogen ratio rr, the derivative of the steam fraction rr/(1 + rr) with respect to rr is 1/(1 + rr)². -/
theorem steam_fraction_deriv_wrt_pressure_ratio (rr : ℝ) (hrr : 0 < rr) :
    deriv (fun rr ↦ rr / (1 + rr)) rr = 1 / (1 + rr) ^ 2 := by
  have hder : HasDerivAt (fun rr ↦ rr / (1 + rr)) _ rr :=
    (hasDerivAt_id' _).fun_div ((hasDerivAt_id' _).const_add 1) (by positivity)
  rw [hder.deriv]
  ring

/-- For h = h0 + cp·Ts and s = s0 + cp·log Ts at positive temperature Ts, minus the derivative of the free energy g = h − Ts·s with respect to Ts equals the entropy s. -/
theorem neg_free_energy_deriv_eq_entropy_of_const_heat_capacity (Ts h0 s0 cp : ℝ) (hTs : 0 < Ts) :
    -deriv (fun Ts ↦ h0 + cp * Ts - Ts * (s0 + cp * log Ts)) Ts = s0 + cp * log Ts := by
  have hder : HasDerivAt (fun Ts ↦ h0 + cp * Ts - Ts * (s0 + cp * log Ts)) _ Ts :=
    (((hasDerivAt_id' _).const_mul cp).const_add h0).fun_sub ((hasDerivAt_id' _).fun_mul ((((hasDerivAt_id' _).log (by positivity)).const_mul cp).const_add s0))
  rw [hder.deriv]
  field_simp
  ring

/-- For h = h0 + cp·Ts, s = s0 + cp·log Ts and g = h − Ts·s, with Ts and Rg positive, the derivative of g/(Rg·Ts) with respect to Ts is −h/(Rg·Ts²). -/
theorem gibbs_helmholtz_of_const_heat_capacity (Ts Rg h0 s0 cp : ℝ) (hTs : 0 < Ts) (hRg : 0 < Rg) :
    deriv (fun Ts ↦ (h0 + cp * Ts - Ts * (s0 + cp * log Ts)) / (Rg * Ts)) Ts = (-(h0 + cp * Ts)) / (Rg * Ts ^ 2) := by
  have hder : HasDerivAt (fun Ts ↦ (h0 + cp * Ts - Ts * (s0 + cp * log Ts)) / (Rg * Ts)) _ Ts :=
    ((((hasDerivAt_id' _).const_mul cp).const_add h0).fun_sub ((hasDerivAt_id' _).fun_mul ((((hasDerivAt_id' _).log (by positivity)).const_mul cp).const_add s0))).fun_div ((hasDerivAt_id' _).const_mul Rg) (by positivity)
  rw [hder.deriv]
  field_simp
  ring

end OxidisingSiliconBesideAMetalIn
